import Mathlib

/-!
# Propagator exponents and link lengths of an opened ring polymer

In short-time quantum transition-state theory, N copies (beads) of a particle on a line evolve independently in real time and are joined into a ring in imaginary time. Each bead is opened into end points x = q + Δ/2 and y = q − Δ/2. Free real-time propagators and the Trotter form of the imaginary-time steps have exponents containing squared distances between positions.

For one bead, qq is the midpoint q, dd is the opening Δ = x − y, and zz is the intermediate position z at which the forward and backward propagators meet. For a ring of four beads, q1, …, q4 are the midpoints and d1, …, d4 the openings. The premise elinks defines links as the sum of the squared link lengths (xⱼ − yⱼ₋₁)², with j counted modulo 4.
-/

open Real

namespace PropagatorExponentsAndLinkLengthsOf

/-- For an opened ring of four beads, the sum of the squared link lengths equals Σ(qⱼ₊₁ − qⱼ)² + ΣΔⱼ² − ¼Σ(Δⱼ₊₁ − Δⱼ)² + ΣΔⱼ(qⱼ₊₁ − qⱼ₋₁), with all sums taken round the ring. -/
theorem four_bead_squared_link_sum_decomposition (q1 q2 q3 q4 d1 d2 d3 d4 links : ℝ)
    (elinks : links = (q1 + d1 / 2 - q4 + d4 / 2) ^ 2 + (q2 + d2 / 2 - q1 + d1 / 2) ^ 2 + (q3 + d3 / 2 - q2 + d2 / 2) ^ 2 + (q4 + d4 / 2 - q3 + d3 / 2) ^ 2) :
    links = (q2 - q1) ^ 2 + (q3 - q2) ^ 2 + (q4 - q3) ^ 2 + (q1 - q4) ^ 2 + d1 ^ 2 + d2 ^ 2 + d3 ^ 2 + d4 ^ 2 - ((d2 - d1) ^ 2 + (d3 - d2) ^ 2 + (d4 - d3) ^ 2 + (d1 - d4) ^ 2) / 4 + d1 * (q2 - q4) + d2 * (q3 - q1) + d3 * (q4 - q2) + d4 * (q1 - q3) := by
  subst elinks
  ring

/-- For one bead, the squared distances from the intermediate position z to the end points y = q − Δ/2 and x = q + Δ/2 satisfy (z − y)² − (z − x)² = 2(z − q)Δ. -/
theorem difference_of_squared_distances_linear_in_opening (zz qq dd : ℝ) :
    (zz - (qq - dd / 2)) ^ 2 - (zz - (qq + dd / 2)) ^ 2 = 2 * (zz - qq) * dd := by
  ring

end PropagatorExponentsAndLinkLengthsOf
